import Mathlib

/-!
# Weibull strength statistics: derivatives used in the error analysis of maximum-likelihood fits

Specimens break at a strength s > 0 with Weibull failure probability P(s) = 1 − exp[−(s/s₀)^m]. The modulus m > 0 and the characteristic strength s₀ are fitted by maximum likelihood to independent, uncensored strengths. In the theorems, ms is the modulus m, xs is ln s and us is ln s₀, with stresses in one fixed unit. Thus Y = ms·(xs − us) gives Z = exp(Y) = (s/s₀)^m, a unit exponential variable, and P = 1 − exp(−Z). The factor exp(−xs) = 1/s converts a derivative with respect to xs into one with respect to s. The log-likelihood of one specimen is ℓ = ln(dP/ds). The symbol z is a positive value of Z, and w is any real constant subtracted from ln z; the error analysis uses w = 1 − γ, where γ is Euler's constant.
-/

open Real

namespace WeibullStrengthStatisticsDerivativesUsedIn

/-- The derivative of the failure probability with respect to xs = ln s, multiplied by 1/s, equals m·exp(−ln s + Y − Z). This is the Weibull density dP/ds written in terms of the log-strength. -/
theorem weibull_density_in_log_strength (ms us xs : ℝ) (hms : 0 < ms) :
    deriv (fun xs ↦ 1 - exp (-exp (ms * (xs - us)))) xs * exp (-xs) = ms * exp ((-xs) + ms * (xs - us) - exp (ms * (xs - us))) := by
  have hder : HasDerivAt (fun xs ↦ 1 - exp (-exp (ms * (xs - us)))) _ xs :=
    (((hasDerivAt_id' _).sub_const us).const_mul ms).exp.fun_neg.exp.const_sub 1
  rw [hder.deriv]
  simp only [Real.exp_add, Real.exp_sub, Real.exp_neg]
  field_simp

/-- At fixed modulus and strength, the derivative of the one-specimen log-likelihood ℓ = ln m − ln s + Y − Z with respect to us = ln s₀ equals m(Z − 1). -/
theorem log_likelihood_deriv_log_characteristic_strength (ms us xs : ℝ) (hms : 0 < ms) :
    deriv (fun us ↦ log ms - xs + ms * (xs - us) - exp (ms * (xs - us))) us = ms * (exp (ms * (xs - us)) - 1) := by
  have hder : HasDerivAt (fun us ↦ log ms - xs + ms * (xs - us) - exp (ms * (xs - us))) _ us :=
    ((((hasDerivAt_id' _).const_sub xs).const_mul ms).const_add (log ms - xs)).fun_sub (((hasDerivAt_id' _).const_sub xs).const_mul ms).exp
  rw [hder.deriv]
  ring

/-- For z > 0 and constant w, the derivative of z(ln z − w)² with respect to z is (ln z − w)² + 2(ln z − w). -/
theorem deriv_mul_shifted_log_squared (z w : ℝ) (hz : 0 < z) :
    deriv (fun z ↦ z * (log z - w) ^ 2) z = (log z - w) ^ 2 + 2 * (log z - w) := by
  have hder : HasDerivAt (fun z ↦ z * (log z - w) ^ 2) _ z :=
    (hasDerivAt_id' _).fun_mul ((((hasDerivAt_id' _).log (by positivity)).sub_const w).fun_pow 2)
  rw [hder.deriv]
  field_simp
  ring

end WeibullStrengthStatisticsDerivativesUsedIn
